import Mathlib

/-!
# Frantz–Mills factorisation with additive and shifted energy denominators

In Rayleigh–Schrödinger perturbation theory, a diagram has two disconnected open parts A and B. Each time ordering of their vertices contributes the product of reciprocal energy denominators, one after every vertex; common signs and numerators are omitted. Alone, A has the positive denominator a (one vertex) or a1, a2 (two vertices), and B has b or b1 (one vertex). With both excited, the denominator is their sum (additivity) plus a possible interaction shift: dl, or ee·d11 and ee·d21, with ee a scale factor. D11 and D21 are the denominators after B's vertex and one or two vertices of A; S21 is the sum over the three orderings.

The last theorem concerns a tetrahedral CH₄ model, whose shift depends on site–site distances. There a is the distance from the carbon nucleus to a carbon hybrid's centre, and y that to another bond's hydrogen orbital.
-/

open Real

namespace FrantzMillsFactorisationWithAdditiveAnd

/-- With one vertex in each part and the additive denominator a + b, the two time orderings sum to 1/(ab), the product of the factors of the separate parts. -/
theorem two_orderings_factorise_for_additive_denominators (a b : ℝ) (ha : 0 < a) (hb : 0 < b) :
    1 / (a * (a + b)) + 1 / (b * (a + b)) = 1 / (a * b) := by
  field_simp
  ring

/-- With two vertices in A, one in B and additive denominators (the shifts d11 and d21 are multiplied by zero), the three time orderings sum to 1/(a1·a2·b1). -/
theorem three_orderings_factorise_for_additive_denominators (a1 a2 b1 d11 d21 : ℝ) (ha1 : 0 < a1) (ha2 : 0 < a2) (hb1 : 0 < b1) (hd11 : 0 < d11)
    (hd21 : 0 < d21) (hne : a1 * a2 * (a2 + b1 + 0 * d21) ≠ 0)
    (hne1 : a1 * (a1 + b1 + 0 * d11) * (a2 + b1 + 0 * d21) ≠ 0)
    (hne2 : b1 * (a1 + b1 + 0 * d11) * (a2 + b1 + 0 * d21) ≠ 0) :
    1 / (a1 * a2 * (a2 + b1 + 0 * d21)) + 1 / (a1 * (a1 + b1 + 0 * d11) * (a2 + b1 + 0 * d21)) + 1 / (b1 * (a1 + b1 + 0 * d11) * (a2 + b1 + 0 * d21)) = 1 / (a1 * a2 * b1) := by
  field_simp
  ring

/-- For two vertices in A, one in B and positive shifts, the ratio of S21 to the factorised value 1/(a1·a2·b1) is [b1/(a2 + b1) + (a2/(a2 + b1))/(1 + x₁₁)]/(1 + x₂₁). Here x₁₁ = ee·d11/(a1 + b1) and x₂₁ = ee·d21/(a2 + b1) are the relative shifts. -/
theorem three_orderings_ratio_to_factorised_value_with_shifts (a1 a2 b1 d11 d21 ee D11 D21 S21 : ℝ) (ha1 : 0 < a1) (ha2 : 0 < a2) (hb1 : 0 < b1)
    (hd11 : 0 < d11) (hd21 : 0 < d21) (hee : 0 < ee) (eD11 : D11 = a1 + b1 + ee * d11)
    (eD21 : D21 = a2 + b1 + ee * d21)
    (eS21 : S21 = 1 / (a1 * a2 * D21) + 1 / (a1 * D11 * D21) + 1 / (b1 * D11 * D21)) :
    S21 * a1 * a2 * b1 = (b1 / (a2 + b1) + a2 / (a2 + b1) / (1 + ee * d11 / (a1 + b1))) / (1 + ee * d21 / (a2 + b1)) := by
  subst eS21 eD21 eD11
  field_simp
  ring

/-- With one vertex in each part and the joint denominator a + b + dl, where dl > 0, the two time orderings sum to [1 − x + x²/(1 + x)]/(ab), with x = dl/(a + b). -/
theorem two_orderings_first_correction_and_exact_remainder (a b dl : ℝ) (ha : 0 < a) (hb : 0 < b) (hdl : 0 < dl) :
    1 / (a * (a + b + dl)) + 1 / (b * (a + b + dl)) = (1 - dl / (a + b) + (dl / (a + b)) ^ 2 / (1 + dl / (a + b))) / (a * b) := by
  field_simp
  ring

/-- For a carbon hybrid at distance a along one tetrahedral bond and a hydrogen orbital at distance y along another, the squared separation in Cartesian components, ((y − a)² + 2(y + a)²)/3, equals y² + a² + 2ya/3. -/
theorem squared_distance_from_hybrid_to_hydrogen_of_another_bond (a y : ℝ) (ha : 0 < a) (hy : 0 < y) :
    ((y - a) ^ 2 + 2 * (y + a) ^ 2) / 3 = y ^ 2 + a ^ 2 + 2 * y * a / 3 := by
  ring

end FrantzMillsFactorisationWithAdditiveAnd
